import Mathlib

/-!
# Zero-dimensional Ginzburg-Landau model: the saddle point and fluctuations about it

A superconducting grain of volume Vs in zero field has a uniform classical order parameter ψ with weight exp(−F/kT), where F = Vs(a·u + bs·u²/2), u = |ψ|², and kT is the thermal energy. Here a = a0(tau − 1), tau = T/Tcs, Tcs is the critical temperature, and a0 and bs are positive constants. The symbol ap is |a|: −a below Tcs, a above.

The Landau heat capacity jumps by ΔC = Vs·a0²/(bs·Tcs). The scaled temperature is xt = a√(Vs/(2·bs·kT)) = (tau − 1)/(w√tau), with the dimensionless rounding width w = √(2·bs·k·Tcs/(Vs·a0²)) and Boltzmann's constant k.

The model's heat capacity, taken as given, is C/ΔC = g(tau + 1)²/(4·tau) − w·m(3·tau + 1)/(4√tau) + w²/4, where m is the mean and g twice the variance of u√(Vs·bs/(2·kT)). For xt → −∞, g → 1 and m ≈ −xt.
-/

open Real

namespace ZeroDimensionalGinzburgLandauModelThe

/-- Below the critical temperature, where a = −ap, the derivative of the free energy with respect to u = |ψ|² vanishes at u = ap/bs. -/
theorem free_energy_stationary_below_tc (ap bs Vs : ℝ) (hap : 0 < ap) (hbs : 0 < bs) (hVs : 0 < Vs) :
    deriv (fun u ↦ Vs * ((-ap) * u + bs * u ^ 2 / 2)) (ap / bs) + 1 = 1 := by
  have hder : HasDerivAt (fun u ↦ Vs * ((-ap) * u + bs * u ^ 2 / 2)) _ (ap / bs) :=
    (((hasDerivAt_id' _).const_mul (-ap)).fun_add ((((hasDerivAt_id' _).fun_pow 2).const_mul bs).div_const 2)).const_mul Vs
  rw [hder.deriv]
  grind

/-- Below the critical temperature, the free energy at u = ap/bs equals the Landau value −Vs·ap²/(2·bs). -/
theorem free_energy_at_landau_value (ap bs Vs : ℝ) (hap : 0 < ap) (hbs : 0 < bs) (hVs : 0 < Vs) :
    Vs * ((-ap) * (ap / bs) + bs * (ap / bs) ^ 2 / 2) = (-Vs) * ap ^ 2 / (2 * bs) := by
  field_simp
  ring

/-- The quantity 2·bs·kT/(Vs·a0²) equals 2(kT/Tcs)/ΔC. With kT taken at the critical temperature, this reads w² = 2k/ΔC. -/
theorem width_squared_in_terms_of_heat_capacity_jump (a0 bs Vs kT Tcs : ℝ) (ha0 : 0 < a0) (hbs : 0 < bs) (hVs : 0 < Vs) (hkT : 0 < kT)
    (hTcs : 0 < Tcs) :
    2 * bs * kT / (Vs * a0 ^ 2) = 2 * (kT / Tcs) / (Vs * a0 ^ 2 / (bs * Tcs)) := by
  field_simp

/-- Above the critical temperature, the quartic term of F/kT, evaluated at the Gaussian mean u = kT/(Vs·ap), equals 1/(4·xt²), where xt² = ap²·Vs/(2·bs·kT). -/
theorem quartic_term_at_gaussian_mean_above_tc (ap bs Vs kT : ℝ) (hap : 0 < ap) (hbs : 0 < bs) (hVs : 0 < Vs) (hkT : 0 < kT) :
    Vs * bs * (kT / (Vs * ap)) ^ 2 / (2 * kT) = 1 / (4 * ap ^ 2 * Vs / (2 * bs * kT)) := by
  field_simp
  ring

/-- Below the critical temperature, the Gaussian mean square fluctuation of |ψ|, kT/(4·Vs·ap), divided by the Landau value ap/bs of |ψ|², equals 1/(8·xt²), where xt² = ap²·Vs/(2·bs·kT). -/
theorem relative_radial_fluctuation_below_tc (ap bs Vs kT : ℝ) (hap : 0 < ap) (hbs : 0 < bs) (hVs : 0 < Vs) (hkT : 0 < kT) :
    kT / (4 * Vs * ap) / (ap / bs) = 1 / (8 * ap ^ 2 * Vs / (2 * bs * kT)) := by
  field_simp
  ring

/-- At fixed w, the scaled temperature xt = (tau − 1)/(w√tau) satisfies tau·d(xt)/d(tau) = (tau + 1)/(2w√tau). -/
theorem tau_times_derivative_of_scaled_temperature (tau w : ℝ) (htau : 0 < tau) (hw : 0 < w) :
    tau * deriv (fun tau ↦ (tau - 1) / (w * √tau)) tau = (tau + 1) / (2 * w * √tau) := by
  have hder : HasDerivAt (fun tau ↦ (tau - 1) / (w * √tau)) _ tau :=
    ((hasDerivAt_id' _).sub_const 1).fun_div (((hasDerivAt_id' _).sqrt (by positivity)).const_mul w) (by positivity)
  rw [hder.deriv]
  field_simp
  rw [Real.sq_sqrt (by positivity)]
  ring

/-- With the cold-side limiting forms g = 1 and m = −xt inserted, the first two terms of C/ΔC add up to tau, the Landau value below the critical temperature. -/
theorem cold_side_heat_capacity_terms_sum_to_landau_value (tau w xt : ℝ) (htau : 0 < tau) (hw : 0 < w) (ext : xt = (tau - 1) / (w * √tau)) :
    (tau + 1) ^ 2 / (4 * tau) + w * xt * (3 * tau + 1) / (4 * √tau) = tau := by
  subst ext
  field_simp
  rw [Real.sq_sqrt (by positivity)]
  ring

end ZeroDimensionalGinzburgLandauModelThe
